import Mathlib

/-!
# Diamagnetic hydrogen: algebra of the first- and second-order energy of a Kepler orbit

A classical electron orbits a fixed proton in a uniform magnetic field B along z (atomic units). Its Kepler ellipse has principal action n, eccentricity vector A of length ec, and Λ = 4A² − 5A_z²; ca and ci are the z axis's direction cosines with the major axis and orbit normal. The time-averaged squared major- and minor-axis coordinates are taken as n⁴(1 + 4ec²)/2 and n⁴(1 − ec²)/2.

For L_z = 0, the motion becomes two coupled oscillators with actions n ± k and slow angle chi; cc = cos chi, P = 1 − k²/n², A_z = −k/n, A² − A_z² = P·cc², Fk = P(1 + 4cc²). Perturbation theory, assumed here, gives the energy −1/(2n²) + (B²n⁴/16)(Fk − gQ/4), with g = B²n⁶/8 and Q = 2G − 5Fk². The second-order coefficient G has contributions Ga (n-derivative terms) and Gb (Poisson-bracket terms).
-/

open Real

namespace DiamagneticHydrogenAlgebraOfTheFirst

/-- For positive ec, ca and ci, weighting the mean squared major- and minor-axis coordinates (in units of n⁴) by the projection factors 1 − ca² and ca² + ci² gives the sum (1 + (1 − ec²)ci² + 4ec² − 5ec²ca²)/2. This is the expression for ⟨x² + y²⟩/n⁴ on the Kepler ellipse. -/
theorem mean_square_transverse_radius_projection (ec ca ci : ℝ) (hec : 0 < ec) (hca : 0 < ca) (hci : 0 < ci) :
    (1 + 4 * ec ^ 2) / 2 * (1 - ca ^ 2) + (1 - ec ^ 2) / 2 * (ca ^ 2 + ci ^ 2) = (1 + (1 - ec ^ 2) * ci ^ 2 + 4 * ec ^ 2 - 5 * ec ^ 2 * ca ^ 2) / 2 := by
  ring

/-- With A² = P·cc² + k²/n² and A_z² = k²/n², the quantity 1 + Λ = 1 + 4A² − 5A_z² equals Fk = P(1 + 4cc²). -/
theorem one_add_lambda_in_action_angle_variables (n k chi P cc Fk : ℝ) (hn : 0 < n) (hk : 0 < k) (eP : P = 1 - k ^ 2 / n ^ 2)
    (ecc : cc = cos chi) (eFk : Fk = P * (1 + 4 * cc ^ 2)) :
    1 + 4 * (P * cc ^ 2 + k ^ 2 / n ^ 2) - 5 * k ^ 2 / n ^ 2 = Fk := by
  subst eFk ecc eP
  ring

/-- With the given polynomial for G, the coefficient Q = 2G − 5Fk² equals (5 + 118Λ − 3Λ² + 104A_z² + 8ΛA_z² + 20A_z⁴)/6, where Λ = Fk − 1 and A_z² = k²/n². -/
theorem second_order_coefficient_in_lambda_and_az (n k chi P cc Fk G : ℝ) (hn : 0 < n) (hk : 0 < k) (eP : P = 1 - k ^ 2 / n ^ 2)
    (ecc : cc = cos chi) (eFk : Fk = P * (1 + 4 * cc ^ 2))
    (eG : G = P * (44 * cc ^ 2 - 1 / 3) + P ^ 2 * (36 * cc ^ 4 + 46 * cc ^ 2 / 3 + 13 / 4)) :
    2 * G - 5 * Fk ^ 2 = (5 + 118 * (Fk - 1) - 3 * (Fk - 1) ^ 2 + 104 * (k ^ 2 / n ^ 2) + 8 * (Fk - 1) * (k ^ 2 / n ^ 2) + 20 * (k ^ 2 / n ^ 2) ^ 2) / 6 := by
  subst eG eFk ecc eP
  ring

end DiamagneticHydrogenAlgebraOfTheFirst
